import Mathlib

/-!
# Flow errors in a double-dilution line for silane

A source gas containing silane is mixed with a silane-free diluent. A metered part of the mixture is injected into a reactor and the rest is vented. The gases are ideal, the mixing volume is well mixed and in a steady state, and silane neither reacts nor adsorbs in the line.

x is the silane mole fraction of the source gas. fs, fd and fi are the source, dilution and injected flows, all as standard volumetric flows; where errors appear, they are the set points. delivery is the standard volumetric flow of silane into the reactor, x·fs·fi/(fs + fd). ea, eb and ec are the relative errors of the source, dilution and injected flows, taken as positive. wv is the diluent share of the mixture, fd/(fs + fd), and rho is the dilution ratio fd/fs.
-/

open Real

namespace FlowErrorsInADoubleDilution

/-- The silane flow into the reactor and the silane flow through the vent add up to the silane flow supplied by the source gas. -/
theorem injected_and_vented_silane_sum_to_supply (x fs fd fi delivery : ℝ) (hx : 0 < x) (hfs : 0 < fs) (hfd : 0 < fd) (hfi : 0 < fi)
    (edelivery : delivery = x * fs * fi / (fs + fd)) :
    delivery + x * fs / (fs + fd) * (fs + fd - fi) = x * fs := by
  subst edelivery
  field_simp
  ring

/-- The relative sensitivity of the silane delivery to the source flow equals the diluent share of the mixture. -/
theorem source_flow_sensitivity_eq_diluent_share (x fs fd fi delivery : ℝ) (hx : 0 < x) (hfs : 0 < fs) (hfd : 0 < fd) (hfi : 0 < fi)
    (edelivery : delivery = x * fs * fi / (fs + fd)) :
    fs * deriv (fun fs ↦ x * fs * fi / (fs + fd)) fs / delivery = fd / (fs + fd) := by
  subst edelivery
  have hder : HasDerivAt (fun fs ↦ x * fs * fi / (fs + fd)) _ fs :=
    (((hasDerivAt_id' _).const_mul x).mul_const fi).fun_div ((hasDerivAt_id' _).add_const fd) (by positivity)
  rw [hder.deriv]
  field_simp
  ring

/-- The relative sensitivity of the silane delivery to the dilution flow equals minus the diluent share of the mixture. -/
theorem dilution_flow_sensitivity_eq_neg_diluent_share (x fs fd fi delivery : ℝ) (hx : 0 < x) (hfs : 0 < fs) (hfd : 0 < fd) (hfi : 0 < fi)
    (edelivery : delivery = x * fs * fi / (fs + fd)) :
    fd * deriv (fun fd ↦ x * fs * fi / (fs + fd)) fd / delivery = (-fd) / (fs + fd) := by
  subst edelivery
  have hder : HasDerivAt (fun fd ↦ x * fs * fi / (fs + fd)) _ fd :=
    (hasDerivAt_const _ (x * fs * fi)).fun_div ((hasDerivAt_id' _).const_add fs) (by positivity)
  rw [hder.deriv]
  field_simp
  ring

/-- The relative sensitivity of the silane delivery to the injected flow is one. -/
theorem injected_flow_sensitivity_eq_one (x fs fd fi delivery : ℝ) (hx : 0 < x) (hfs : 0 < fs) (hfd : 0 < fd) (hfi : 0 < fi)
    (edelivery : delivery = x * fs * fi / (fs + fd)) :
    fi * deriv (fun fi ↦ x * fs * fi / (fs + fd)) fi / delivery = 1 := by
  subst edelivery
  have hder : HasDerivAt (fun fi ↦ x * fs * fi / (fs + fd)) _ fi :=
    ((hasDerivAt_id' _).const_mul (x * fs)).div_const (fs + fd)
  rw [hder.deriv]
  field_simp

/-- The derivative of the diluent share rho/(1 + rho) with respect to the dilution ratio rho is 1/(1 + rho)². -/
theorem deriv_diluent_share_wrt_dilution_ratio (rho : ℝ) (hrho : 0 < rho) :
    deriv (fun rho ↦ rho / (1 + rho)) rho = 1 / (1 + rho) ^ 2 := by
  have hder : HasDerivAt (fun rho ↦ rho / (1 + rho)) _ rho :=
    (hasDerivAt_id' _).fun_div ((hasDerivAt_id' _).const_add 1) (by positivity)
  rw [hder.deriv]
  ring

/-- If the source and dilution flows have the same relative error, the ratio of the actual silane delivery to that at the set points is one plus the relative error of the injected flow. -/
theorem delivery_ratio_for_equal_source_and_dilution_errors (x fs fd fi ea ec : ℝ) (hx : 0 < x) (hfs : 0 < fs) (hfd : 0 < fd) (hfi : 0 < fi)
    (hea : 0 < ea) (hec : 0 < ec) :
    x * (fs * (1 + ea)) * (fi * (1 + ec)) / (fs * (1 + ea) + fd * (1 + ea)) / (x * fs * fi / (fs + fd)) = 1 + ec := by
  field_simp

/-- Let the relative error of the injected flow be the mean of the source and dilution errors, weighted by the shares of the two gases in the mixture at the set points. The ratio of the actual silane delivery to that at the set points is then one plus the relative error of the source flow. -/
theorem delivery_ratio_for_injection_error_eq_weighted_mean (x fs fd fi ea eb wv : ℝ) (hx : 0 < x) (hfs : 0 < fs) (hfd : 0 < fd) (hfi : 0 < fi)
    (hea : 0 < ea) (heb : 0 < eb) (ewv : wv = fd / (fs + fd)) :
    x * (fs * (1 + ea)) * (fi * (1 + ((1 - wv) * ea + wv * eb))) / (fs * (1 + ea) + fd * (1 + eb)) / (x * fs * fi / (fs + fd)) = 1 + ea := by
  subst ewv
  field_simp
  ring

end FlowErrorsInADoubleDilution
